import Mathlib

/-!
# Charge sharing in a one-transistor DRAM cell: bitline swing and capacitance calibration

A DRAM cell has capacitance cs between its storage node and a plate at fixed potential vp. The bitline has capacitance cb and is precharged to u, half the supply voltage. Both capacitances are voltage-independent. A 1 is written as node voltage 2u, a 0 as zero volts. During one refresh interval a stored 1 loses the charge ql, and a stored 0 is taken to gain it. On reading, an ideal switch brings node and bitline to a common voltage, without charge injection or leakage. The swing is the bitline voltage after reading minus u; sw = (cs·u − ql)/(cs + cb) denotes the swing for a 1 at the end of the interval. A calibration capacitor ca can be attached to the bitline and precharged with it. The quantities cs, cb, ca, u, ql and vp are taken as positive.
-/

open Real

namespace ChargeSharingInAOneTransistor

/-- For a stored 1 that has decayed to 2u − ql/cs, the total charge on cell and bitline before the read equals their total charge at the common voltage u + sw. -/
theorem swing_of_stored_one_conserves_charge (cs cb u ql vp sw : ℝ) (hcs : 0 < cs) (hcb : 0 < cb) (hu : 0 < u) (hql : 0 < ql)
    (hvp : 0 < vp) (esw : sw = (cs * u - ql) / (cs + cb)) :
    cs * (2 * u - ql / cs - vp) + cb * u = cs * (u + sw - vp) + cb * (u + sw) := by
  subst esw
  field_simp
  ring

/-- For a stored 0 that has risen to ql/cs, the total charge on cell and bitline before the read equals their total charge at the common voltage u − sw. -/
theorem opposite_swing_of_stored_zero_conserves_charge (cs cb u ql vp sw : ℝ) (hcs : 0 < cs) (hcb : 0 < cb) (hu : 0 < u) (hql : 0 < ql)
    (hvp : 0 < vp) (esw : sw = (cs * u - ql) / (cs + cb)) :
    cs * (ql / cs - vp) + cb * u = cs * (u - sw - vp) + cb * (u - sw) := by
  subst esw
  field_simp
  ring

/-- Let V₀ = cs·u/(cs + cb) and W = cs·u/(cs + cb + ca) be the swings of a freshly written 1 without and with the calibration capacitor. If they differ, ca·W/(V₀ − W) equals the total capacitance cs + cb. -/
theorem total_capacitance_from_calibration_swings (cs cb u ca : ℝ) (hcs : 0 < cs) (hcb : 0 < cb) (hu : 0 < u) (hca : 0 < ca)
    (hne : cs * u / (cs + cb) - cs * u / (cs + cb + ca) ≠ 0) :
    ca * (cs * u / (cs + cb + ca)) / (cs * u / (cs + cb) - cs * u / (cs + cb + ca)) = cs + cb := by
  grind

end ChargeSharingInAOneTransistor
